import Mathlib

/-!
# Potential and bound charge at the surface of a dielectric containing a point charge

A uniform, isotropic, linear dielectric of relative permittivity er fills the half space z < 0, and vacuum fills z > 0. A free point charge q lies in the dielectric at depth d below the plane surface z = 0. There is no other free charge. rho is the distance from the line through the charge normal to the surface, and z is the coordinate along that line.

The potentials are written with image charges, in units of q/(4πε₀), where ε₀ is the vacuum permittivity. On the dielectric side the potential is (1/√(rho² + (z + d)²) + (er − 1)/(er + 1)/√(rho² + (z − d)²))/er. On the vacuum side it is 2/(er + 1)/√(rho² + (z + d)²). The two square roots are the distances from the charge and from its mirror point at z = d.
-/

open Real

namespace PotentialAndBoundChargeAtThe

/-- At the surface z = 0, the image-charge potential of the dielectric side equals that of the vacuum side. -/
theorem potential_continuous_at_surface (rho d er : ℝ) (hrho : 0 < rho) (hd : 0 < d) (her : 0 < er)
    (hne : √(rho ^ 2 + (0 + d) ^ 2) ≠ 0) (hne1 : √(rho ^ 2 + (0 - d) ^ 2) ≠ 0) :
    (1 / √(rho ^ 2 + (0 + d) ^ 2) + (er - 1) / (er + 1) / √(rho ^ 2 + (0 - d) ^ 2)) / er = 2 / (er + 1) / √(rho ^ 2 + (0 + d) ^ 2) := by
  field_simp
  ring

/-- At z = 0, er times the z-derivative of the dielectric-side potential equals the z-derivative of the vacuum-side potential. This is the continuity of the normal component of the displacement. -/
theorem normal_displacement_continuous_at_surface (rho d er : ℝ) (hrho : 0 < rho) (hd : 0 < d) (her : 0 < er)
    (hne : √(rho ^ 2 + (0 + d) ^ 2) ≠ 0) (hne1 : √(rho ^ 2 + (0 - d) ^ 2) ≠ 0) :
    er * deriv (fun z ↦ (1 / √(rho ^ 2 + (z + d) ^ 2) + (er - 1) / (er + 1) / √(rho ^ 2 + (z - d) ^ 2)) / er) 0 = deriv (fun z ↦ 2 / (er + 1) / √(rho ^ 2 + (z + d) ^ 2)) 0 := by
  have hder1 : HasDerivAt (fun z ↦ (1 / √(rho ^ 2 + (z + d) ^ 2) + (er - 1) / (er + 1) / √(rho ^ 2 + (z - d) ^ 2)) / er) _ 0 :=
    (((hasDerivAt_const _ 1).fun_div (((((hasDerivAt_id' _).add_const d).fun_pow 2).const_add (rho ^ 2)).sqrt (by positivity)) (by positivity)).fun_add ((hasDerivAt_const _ ((er - 1) / (er + 1))).fun_div (((((hasDerivAt_id' _).sub_const d).fun_pow 2).const_add (rho ^ 2)).sqrt (by positivity)) (by positivity))).div_const er
  have hder2 : HasDerivAt (fun z ↦ 2 / (er + 1) / √(rho ^ 2 + (z + d) ^ 2)) _ 0 :=
    (hasDerivAt_const _ (2 / (er + 1))).fun_div (((((hasDerivAt_id' _).add_const d).fun_pow 2).const_add (rho ^ 2)).sqrt (by positivity)) (by positivity)
  rw [hder1.deriv, hder2.deriv]
  field_simp
  ring

/-- The dielectric-side potential at the surface, in units of q/ε₀, is 1/(2π(er + 1)√(rho² + d²)). -/
theorem surface_potential_eq (rho d er : ℝ) (hrho : 0 < rho) (hd : 0 < d) (her : 0 < er)
    (hne : √(rho ^ 2 + (0 + d) ^ 2) ≠ 0) (hne1 : √(rho ^ 2 + (0 - d) ^ 2) ≠ 0) :
    (1 / √(rho ^ 2 + (0 + d) ^ 2) + (er - 1) / (er + 1) / √(rho ^ 2 + (0 - d) ^ 2)) / er / (4 * π) = 1 / (2 * π * (er + 1) * √(rho ^ 2 + d ^ 2)) := by
  field_simp
  ring

/-- The bound surface charge density divided by q, obtained from the z-derivative of the dielectric-side potential at z = 0, is (er − 1)d/(2π er (er + 1)(√(rho² + d²))³). -/
theorem bound_surface_charge_density_eq (rho d er : ℝ) (hrho : 0 < rho) (hd : 0 < d) (her : 0 < er)
    (hne : √(rho ^ 2 + (0 + d) ^ 2) ≠ 0) (hne1 : √(rho ^ 2 + (0 - d) ^ 2) ≠ 0) :
    (-(er - 1)) * deriv (fun z ↦ (1 / √(rho ^ 2 + (z + d) ^ 2) + (er - 1) / (er + 1) / √(rho ^ 2 + (z - d) ^ 2)) / er) 0 / (4 * π) = (er - 1) * d / (2 * π * er * (er + 1) * (√(rho ^ 2 + d ^ 2)) ^ 3) := by
  have hder : HasDerivAt (fun z ↦ (1 / √(rho ^ 2 + (z + d) ^ 2) + (er - 1) / (er + 1) / √(rho ^ 2 + (z - d) ^ 2)) / er) _ 0 :=
    (((hasDerivAt_const _ 1).fun_div (((((hasDerivAt_id' _).add_const d).fun_pow 2).const_add (rho ^ 2)).sqrt (by positivity)) (by positivity)).fun_add ((hasDerivAt_const _ ((er - 1) / (er + 1))).fun_div (((((hasDerivAt_id' _).sub_const d).fun_pow 2).const_add (rho ^ 2)).sqrt (by positivity)) (by positivity))).div_const er
  rw [hder.deriv]
  field_simp
  ring

end PotentialAndBoundChargeAtThe
